import Mathlib

/-!
# Fock's sphere and the 1s Shibuya–Wulfman integral for one electron among several nuclei

One nonrelativistic electron moves among fixed point nuclei. In atomic units its bound-state electronic energy is −k²/2, with k > 0. Fock's map sends a momentum 𝐩 to the point u = (2k𝐩, k² − p²)/D on the unit sphere in four dimensions, and likewise 𝐩′ to u′. Here p and pp are the magnitudes of 𝐩 and 𝐩′, ct is the cosine of the angle between them, D = p² + k² and D′ = pp² + k². The momentum wavefunction is written M·Φ(u), with M = 4k^(5/2)/D² and M′ = 4k^(5/2)/D′². The operator K = (−∇² + k²)/(2k²) multiplies by D/(2k²) in momentum space. For two 1s Coulomb Sturmians of exponent k a distance R apart, s = kR. Their matrix element of K, the Shibuya–Wulfman integral, is taken as given: w = exp(−s)(1 + s).
-/

open Real

namespace FockSSphereAndTheS

/-- For two nonzero momenta with ct > 0, the squared chord 2 − 2u·u′ between their images on Fock's sphere equals 4k²|𝐩 − 𝐩′|²/(DD′), where |𝐩 − 𝐩′|² = p² + pp² − 2·p·pp·ct. -/
theorem fock_chord_squared_eq_scaled_momentum_distance_squared (k p pp ct : ℝ) (hk : 0 < k) (hp : 0 < p) (hpp : 0 < pp) (hct : 0 < ct) :
    2 - 2 * (4 * k ^ 2 * p * pp * ct + (k ^ 2 - p ^ 2) * (k ^ 2 - pp ^ 2)) / ((p ^ 2 + k ^ 2) * (pp ^ 2 + k ^ 2)) = 4 * k ^ 2 * (p ^ 2 + pp ^ 2 - 2 * p * pp * ct) / ((p ^ 2 + k ^ 2) * (pp ^ 2 + k ^ 2)) := by
  field_simp
  ring

/-- The radial factor of the surface element on Fock's sphere, (2kp/D)² times the derivative of the polar angle 2 arctan(p/k) with respect to p, equals (2k/D)³p². -/
theorem fock_surface_element_radial_factor (k p : ℝ) (hk : 0 < k) (hp : 0 < p) :
    (2 * k * p / (p ^ 2 + k ^ 2)) ^ 2 * deriv (fun p ↦ 2 * arctan (p / k)) p = (2 * k / (p ^ 2 + k ^ 2)) ^ 3 * p ^ 2 := by
  have hder : HasDerivAt (fun p ↦ 2 * arctan (p / k)) _ p :=
    ((hasDerivAt_id' _).div_const k).arctan.const_mul 2
  rw [hder.deriv]
  field_simp
  ring

/-- The factors that arise when the momentum-space Schrödinger equation is carried to Fock's sphere combine to a constant: the product of k/π², the volume factor (D′/(2k))³, the chord factor 4k²/(DD′) and the ratio M′/(DM) equals 1/(2π²). -/
theorem coulomb_kernel_prefactor_on_sphere_is_constant (k p pp : ℝ) (hk : 0 < k) (hp : 0 < p) (hpp : 0 < pp) :
    k / π ^ 2 * ((pp ^ 2 + k ^ 2) / (2 * k)) ^ 3 * 4 * k ^ 2 / ((p ^ 2 + k ^ 2) * (pp ^ 2 + k ^ 2)) * (4 * (√k) ^ 5 / (pp ^ 2 + k ^ 2) ^ 2) / ((p ^ 2 + k ^ 2) * 4 * (√k) ^ 5 / (p ^ 2 + k ^ 2) ^ 2) = 1 / (2 * π ^ 2) := by
  field_simp
  ring

/-- For s > 0, the derivative of w = exp(−s)(1 + s) with respect to s is −s·exp(−s). -/
theorem derivative_of_1s_shibuya_wulfman_integral (s : ℝ) (hs : 0 < s) :
    deriv (fun s ↦ exp (-s) * (1 + s)) s = (-s) * exp (-s) := by
  have hder : HasDerivAt (fun s ↦ exp (-s) * (1 + s)) _ s :=
    (hasDerivAt_id' _).fun_neg.exp.fun_mul ((hasDerivAt_id' _).const_add 1)
  rw [hder.deriv]
  ring

end FockSSphereAndTheS
